import Mathlib

/-!
# Occupancy of MOSFET interface traps under electron emission and recapture

Interface traps in an n-channel MOSFET at temperature T each hold one electron at time t = 0. A trap at depth E below the conduction-band edge emits independently at the rate r = ν·exp(−E/kT), where k is Boltzmann's constant and ν is a constant attempt rate. Its occupancy is f. Either the emitted electrons are removed, or empty traps recapture electrons at a rate cc that is constant in time and equal for all traps. This capture rate is written cc = ν·exp(−E_F/kT), with E_F the depth of the electron quasi-Fermi level below the band edge. In the last theorem, z = E_F/kT and w = E/kT are the depths of the quasi-Fermi level and of the trap in units of kT, so exp(−z) = cc/ν and exp(−w) = r/ν. The variables r, cc, t, z and w are all positive.
-/

open Real

namespace OccupancyOfMosfetInterfaceTrapsUnder

/-- The occupancy f = exp(−r·t) satisfies the rate equation for emission without recapture, df/dt = −r·f. -/
theorem exponential_occupancy_solves_emission_equation (r t : ℝ) (hr : 0 < r) (ht : 0 < t) :
    deriv (fun t ↦ exp ((-r) * t)) t = (-r) * exp ((-r) * t) := by
  have hder : HasDerivAt (fun t ↦ exp ((-r) * t)) _ t :=
    ((hasDerivAt_id' _).const_mul (-r)).exp
  rw [hder.deriv]
  ring

/-- The occupancy f = 1 − r/(r + cc)·(1 − exp(−(r + cc)·t)) satisfies the rate equation for capture and emission, df/dt = cc·(1 − f) − r·f. -/
theorem occupancy_with_recapture_solves_rate_equation (r cc t : ℝ) (hr : 0 < r) (hcc : 0 < cc) (ht : 0 < t) :
    deriv (fun t ↦ 1 - r / (r + cc) * (1 - exp ((-(r + cc)) * t))) t = cc * r / (r + cc) * (1 - exp ((-(r + cc)) * t)) - r * (1 - r / (r + cc) * (1 - exp ((-(r + cc)) * t))) := by
  have hder : HasDerivAt (fun t ↦ 1 - r / (r + cc) * (1 - exp ((-(r + cc)) * t))) _ t :=
    ((((hasDerivAt_id' _).const_mul (-(r + cc))).exp.const_sub 1).const_mul (r / (r + cc))).const_sub 1
  rw [hder.deriv]
  field_simp
  ring

/-- The stationary occupancy cc/(cc + r), written as exp(−z)/(exp(−z) + exp(−w)), equals the Fermi function 1/(1 + exp(z − w)). -/
theorem stationary_occupancy_eq_fermi_function (w z : ℝ) (hw : 0 < w) (hz : 0 < z) :
    exp (-z) / (exp (-z) + exp (-w)) = 1 / (1 + exp (z - w)) := by
  simp only [Real.exp_add, Real.exp_sub, Real.exp_neg]
  field_simp

end OccupancyOfMosfetInterfaceTrapsUnder
